import Mathlib

/-!
# Kerr phase under two-photon absorption in a waveguide

A single wave crosses a guide, such as GaAs, with uniform intensity over the cross-section and instantaneous response; carrier effects are neglected. Its intensity I and Kerr phase φ obey dI/dz = −q·I − b·I² and dφ/dz = k·n·I. Here z is the distance from the input, q the linear loss coefficient and b the two-photon absorption coefficient (both defined for intensity), k the vacuum wavenumber 2π/λ, n the Kerr coefficient n₂ (index change per intensity), and J the input intensity. The effective length up to z is ell = (1 − exp(−q·z))/q; L is the effective length of the whole guide, not its physical length. All are positive. Isol = J·exp(−q·z)/(1 + b·J·ell) is the correct intensity at z. Iw = J·exp(−q·z)/(1 + 2·b·J·ell) is the wrong intensity, obtained by putting b instead of b/2 in the amplitude equation.
-/

open Real

namespace KerrPhaseUnderTwoPhotonAbsorption

/-- The wrong intensity satisfies d(1/Iw)/dz − q/Iw = 2b, which corresponds to a two-photon absorption coefficient of 2b instead of b. -/
theorem wrong_intensity_has_doubled_two_photon_absorption (z b q J ell Iw : ℝ) (hz : 0 < z) (hb : 0 < b) (hq : 0 < q) (hJ : 0 < J)
    (hne : 1 + 2 * b * J * ell ≠ 0)
    (hne1 : J * exp ((-q) * z) / (1 + 2 * b * J * ((1 - exp ((-q) * z)) / q)) ≠ 0)
    (hne2 : 1 + 2 * b * J * ((1 - exp ((-q) * z)) / q) ≠ 0) (hne3 : Iw ≠ 0)
    (eell : ell = (1 - exp ((-q) * z)) / q)
    (eIw : Iw = J * exp ((-q) * z) / (1 + 2 * b * J * ell)) :
    deriv (fun z ↦ 1 / (J * exp ((-q) * z) / (1 + 2 * b * J * ((1 - exp ((-q) * z)) / q)))) z - q / Iw = 2 * b := by
  subst eIw eell
  have hder : HasDerivAt (fun z ↦ 1 / (J * exp ((-q) * z) / (1 + 2 * b * J * ((1 - exp ((-q) * z)) / q)))) _ z :=
    (hasDerivAt_const _ 1).fun_div ((((hasDerivAt_id' _).const_mul (-q)).exp.const_mul J).fun_div ((((((hasDerivAt_id' _).const_mul (-q)).exp.const_sub 1).div_const q).const_mul (2 * b * J)).const_add 1) hne2) hne1
  rw [hder.deriv]
  grind

/-- The reciprocal of the correct intensity satisfies the linear equation d(1/Isol)/dz − q/Isol = b. -/
theorem reciprocal_intensity_satisfies_linear_equation (z b q J ell Isol : ℝ) (hz : 0 < z) (hb : 0 < b) (hq : 0 < q) (hJ : 0 < J)
    (hne : 1 + b * J * ell ≠ 0)
    (hne1 : J * exp ((-q) * z) / (1 + b * J * ((1 - exp ((-q) * z)) / q)) ≠ 0)
    (hne2 : 1 + b * J * ((1 - exp ((-q) * z)) / q) ≠ 0) (hne3 : Isol ≠ 0)
    (eell : ell = (1 - exp ((-q) * z)) / q)
    (eIsol : Isol = J * exp ((-q) * z) / (1 + b * J * ell)) :
    deriv (fun z ↦ 1 / (J * exp ((-q) * z) / (1 + b * J * ((1 - exp ((-q) * z)) / q)))) z - q / Isol = b := by
  subst eIsol eell
  have hder : HasDerivAt (fun z ↦ 1 / (J * exp ((-q) * z) / (1 + b * J * ((1 - exp ((-q) * z)) / q)))) _ z :=
    (hasDerivAt_const _ 1).fun_div ((((hasDerivAt_id' _).const_mul (-q)).exp.const_mul J).fun_div ((((((hasDerivAt_id' _).const_mul (-q)).exp.const_sub 1).div_const q).const_mul (b * J)).const_add 1) hne2) hne1
  rw [hder.deriv]
  grind

/-- The intensity Isol satisfies the equation for linear loss and two-photon absorption, dIsol/dz = −q·Isol − b·Isol². -/
theorem intensity_satisfies_loss_equation (z b q J ell Isol : ℝ) (hz : 0 < z) (hb : 0 < b) (hq : 0 < q) (hJ : 0 < J)
    (hne : 1 + b * J * ell ≠ 0) (hne1 : 1 + b * J * ((1 - exp ((-q) * z)) / q) ≠ 0)
    (eell : ell = (1 - exp ((-q) * z)) / q)
    (eIsol : Isol = J * exp ((-q) * z) / (1 + b * J * ell)) :
    deriv (fun z ↦ J * exp ((-q) * z) / (1 + b * J * ((1 - exp ((-q) * z)) / q))) z = (-q) * Isol - b * Isol ^ 2 := by
  subst eIsol eell
  have hder : HasDerivAt (fun z ↦ J * exp ((-q) * z) / (1 + b * J * ((1 - exp ((-q) * z)) / q))) _ z :=
    (((hasDerivAt_id' _).const_mul (-q)).exp.const_mul J).fun_div ((((((hasDerivAt_id' _).const_mul (-q)).exp.const_sub 1).div_const q).const_mul (b * J)).const_add 1) hne1
  rw [hder.deriv]
  field_simp

/-- The phase φ = (k·n/b)·ln(1 + b·J·ell), with ell depending on z, satisfies the Kerr phase equation dφ/dz = k·n·Isol. -/
theorem logarithmic_phase_satisfies_kerr_equation (z k n b q J ell Isol : ℝ) (hz : 0 < z) (hk : 0 < k) (hn : 0 < n) (hb : 0 < b)
    (hq : 0 < q) (hJ : 0 < J) (hne : 1 + b * J * ell ≠ 0)
    (eell : ell = (1 - exp ((-q) * z)) / q)
    (eIsol : Isol = J * exp ((-q) * z) / (1 + b * J * ell)) :
    deriv (fun z ↦ k * n / b * log (1 + b * J * ((1 - exp ((-q) * z)) / q))) z = k * n * Isol := by
  subst eIsol eell
  have hder : HasDerivAt (fun z ↦ k * n / b * log (1 + b * J * ((1 - exp ((-q) * z)) / q))) _ z :=
    (((((((hasDerivAt_id' _).const_mul (-q)).exp.const_sub 1).div_const q).const_mul (b * J)).const_add 1).log (by positivity)).const_mul (k * n / b)
  rw [hder.deriv]
  field_simp

/-- For the output phase φ = (k·n/b)·ln(1 + x) with x = b·J·L, the slope against the logarithm of the input intensity is J·dφ/dJ = (k·n/b)·x/(1 + x). -/
theorem phase_slope_against_log_input_intensity (L k n b J : ℝ) (hL : 0 < L) (hk : 0 < k) (hn : 0 < n) (hb : 0 < b) (hJ : 0 < J) :
    J * deriv (fun J ↦ k * n / b * log (1 + b * J * L)) J = k * n / b * b * J * L / (1 + b * J * L) := by
  have hder : HasDerivAt (fun J ↦ k * n / b * log (1 + b * J * L)) _ J :=
    (((((hasDerivAt_id' _).const_mul b).mul_const L).const_add 1).log (by positivity)).const_mul (k * n / b)
  rw [hder.deriv]
  ring

end KerrPhaseUnderTwoPhotonAbsorption
